import Mathlib

/-!
# pH response of an oxide surface potential: charge balance and buffer capacity

An oxide surface exchanges protons with an electrolyte, which carries the whole countercharge. The surface potential ψ₀ is relative to the bulk; proton equilibrium gives the surface pH as pHₛ = pH + qψ₀/(kT ln 10). Here q is the elementary charge, th is kT, and log is the natural logarithm. With σ₀ the surface charge per area, Bs is the buffer capacity −(1/q) dσ₀/dpHₛ, Clin is the solution side's differential capacitance per area, and slopeS stands for dψ₀/dpH.

For Nₛ amphoteric sites per area (MOH₂⁺, MOH, MO⁻) with successive dissociation constants K₁ and K₂, the buffer capacity is 2Nₛ ln 10 · (2 + rx)/(r + 2x)². Here r = √(K₁/K₂) and x = cosh u, with u = (pHₛ − pH_z) ln 10 and pH_z the surface pH of zero charge.
-/

open Real

namespace PhResponseOfAnOxideSurface

/-- For positive q, th, Bs and Clin, the slope slopeS = −(th·ln 10/q)/(1 + th·ln 10·Clin/(q²·Bs)) satisfies the linearized charge balance. Per unit of bulk pH, the change Clin·slopeS in the charge balanced by the solution equals the change −q·Bs·(1 + q·slopeS/(th·ln 10)) in the site charge. -/
theorem sub_nernstian_slope_satisfies_linearized_charge_balance (q th Bs Clin slopeS : ℝ) (hq : 0 < q) (hth : 0 < th) (hBs : 0 < Bs) (hClin : 0 < Clin)
    (hne : 1 + th * log 10 * Clin / (q ^ 2 * Bs) ≠ 0) (hne1 : th * log 10 ≠ 0)
    (eslopeS : slopeS = (-(th * log 10 / q)) / (1 + th * log 10 * Clin / (q ^ 2 * Bs))) :
    Clin * slopeS = (-q) * Bs * (1 + q * slopeS / (th * log 10)) := by
  subst eslopeS
  field_simp
  ring

/-- For positive r and x, the factor (2 + rx)/(r + 2x)² in the buffer capacity of amphoteric sites has the derivative (r² − 2rx − 8)/(r + 2x)³ with respect to x. -/
theorem deriv_of_amphoteric_buffer_capacity_factor (r x : ℝ) (hr : 0 < r) (hx : 0 < x) :
    deriv (fun x ↦ (2 + r * x) / (r + 2 * x) ^ 2) x = (r ^ 2 - 2 * r * x - 8) / (r + 2 * x) ^ 3 := by
  have hder : HasDerivAt (fun x ↦ (2 + r * x) / (r + 2 * x) ^ 2) _ x :=
    (((hasDerivAt_id' _).const_mul r).const_add 2).fun_div ((((hasDerivAt_id' _).const_mul 2).const_add r).fun_pow 2) (by positivity)
  rw [hder.deriv]
  field_simp
  ring

end PhResponseOfAnOxideSurface
